import Mathlib

/-!
# Electron transmission and reflection at a base–collector step

An electron in a metal-base transistor meets the abrupt, lossless potential step between the metallic base and the semiconductor collector. It arrives from the base at normal incidence, with an energy above the step. Each layer has one isotropic parabolic band, and ψ and ψ′/m* are continuous at the step, where ψ is the wave function and m* the effective mass.

ka and kb are the wave numbers in the base and the collector, and ma and mb are the effective masses there. ua = ka/ma and ub = kb/mb are the normal velocities divided by ħ. For an incident wave of amplitude 1, tt = 2·ua/(ua + ub) is the amplitude of the transmitted wave and rr = (ua − ub)/(ua + ub) that of the reflected wave. The theorems take these two formulas as given.
-/

open Real

namespace ElectronTransmissionAndReflectionAtA

/-- The transmitted fraction of the electron flux, (ub/ua)·tt², equals 4·ua·ub/(ua + ub)². -/
theorem transmitted_flux_fraction_from_amplitude (ka kb ma mb ua ub tt : ℝ) (hka : 0 < ka) (hkb : 0 < kb) (hma : 0 < ma) (hmb : 0 < mb)
    (eua : ua = ka / ma) (eub : ub = kb / mb) (ett : tt = 2 * ua / (ua + ub)) :
    ub / ua * tt ^ 2 = 4 * ua * ub / (ua + ub) ^ 2 := by
  subst ett eub eua
  field_simp
  ring

/-- One minus the transmitted fraction 4·ua·ub/(ua + ub)² equals the square of the reflected amplitude rr. -/
theorem one_sub_transmitted_fraction_eq_reflection_amplitude_sq (ka kb ma mb ua ub rr : ℝ) (hka : 0 < ka) (hkb : 0 < kb) (hma : 0 < ma) (hmb : 0 < mb)
    (eua : ua = ka / ma) (eub : ub = kb / mb) (err : rr = (ua - ub) / (ua + ub)) :
    1 - 4 * ua * ub / (ua + ub) ^ 2 = rr ^ 2 := by
  subst err eub eua
  field_simp
  ring

end ElectronTransmissionAndReflectionAtA
